import Mathlib

/-!
# The canonical recursion for ideal bosons and fermions in two and three levels

Identical non-interacting particles are in equilibrium at inverse temperature β. Their canonical partition functions Z_N obey the recursion Z_N = (1/N) Σₖ ηᵏ⁻¹ zₖ Z_(N−k), with k = 1, …, N and Z₀ = 1, which is taken as a premise. Here η = +1 for bosons and −1 for fermions, and zₖ is the one-particle partition function at inverse temperature kβ, the weight of a permutation cycle of length k.

The positive numbers a, b, d are the Boltzmann factors exp(−βε) of three one-particle levels of energy ε. The symbols t1, t2, t3, t4 are zₖ = aᵏ + bᵏ + dᵏ for k = 1, 2, 3, 4; t1 is also Z₁. Bos2 and Bos3 are Z₂ and Z₃ for bosons, and Fer2 and Fer3 those for fermions. The two-level theorems write out the recursion with 0 in place of d.
-/

open Real

namespace TheCanonicalRecursionForIdealBosons

/-- For three bosons in three levels, the recursion gives the permutation-cycle expansion Z₃ = (z₁³ + 3z₁z₂ + 2z₃)/6. -/
theorem three_boson_recursion_eq_cycle_expansion (a b d t1 t2 Bos2 t3 Bos3 : ℝ) (ha : 0 < a) (hb : 0 < b) (hd : 0 < d)
    (et1 : t1 = a + b + d) (et2 : t2 = a ^ 2 + b ^ 2 + d ^ 2)
    (eBos2 : Bos2 = (t1 * t1 + t2) / 2) (et3 : t3 = a ^ 3 + b ^ 3 + d ^ 3)
    (eBos3 : Bos3 = (t1 * Bos2 + t2 * t1 + t3) / 3) :
    Bos3 = (t1 ^ 3 + 3 * t1 * t2 + 2 * t3) / 6 := by
  subst eBos3 et3 eBos2 et2 et1
  ring

/-- For three fermions in three levels, the recursion gives the permutation-cycle expansion Z₃ = (z₁³ − 3z₁z₂ + 2z₃)/6. -/
theorem three_fermion_recursion_eq_cycle_expansion (a b d t1 t2 Fer2 t3 Fer3 : ℝ) (ha : 0 < a) (hb : 0 < b) (hd : 0 < d)
    (et1 : t1 = a + b + d) (et2 : t2 = a ^ 2 + b ^ 2 + d ^ 2)
    (eFer2 : Fer2 = (t1 * t1 - t2) / 2) (et3 : t3 = a ^ 3 + b ^ 3 + d ^ 3)
    (eFer3 : Fer3 = (t1 * Fer2 - t2 * t1 + t3) / 3) :
    Fer3 = (t1 ^ 3 - 3 * t1 * t2 + 2 * t3) / 6 := by
  subst eFer3 et3 eFer2 et2 et1
  ring

/-- For two bosons in two levels, the recursion gives Z₂ = a² + ab + b². -/
theorem partition_function_two_bosons_two_levels (a b : ℝ) (ha : 0 < a) (hb : 0 < b) :
    ((a + b + 0) * (a + b + 0) + (a ^ 2 + b ^ 2 + 0 ^ 2)) / 2 = a ^ 2 + a * b + b ^ 2 := by
  ring

/-- For three bosons in two levels, the recursion gives Z₃ = a³ + a²b + ab² + b³. -/
theorem partition_function_three_bosons_two_levels (a b : ℝ) (ha : 0 < a) (hb : 0 < b) :
    ((a + b + 0) * (((a + b + 0) * (a + b + 0) + (a ^ 2 + b ^ 2 + 0 ^ 2)) / 2) + (a ^ 2 + b ^ 2 + 0 ^ 2) * (a + b + 0) + (a ^ 3 + b ^ 3 + 0 ^ 3)) / 3 = a ^ 3 + a ^ 2 * b + a * b ^ 2 + b ^ 3 := by
  ring

/-- For two fermions in two levels, the recursion gives Z₂ = ab, the product of the two Boltzmann factors. -/
theorem partition_function_two_fermions_two_levels (a b : ℝ) (ha : 0 < a) (hb : 0 < b) :
    ((a + b + 0) * (a + b + 0) - (a ^ 2 + b ^ 2 + 0 ^ 2)) / 2 = a * b := by
  ring

/-- For three fermions in three levels, the recursion gives Z₃ = abd, the product of the three Boltzmann factors. -/
theorem partition_function_three_fermions_three_levels (a b d t1 t2 Fer2 t3 Fer3 : ℝ) (ha : 0 < a) (hb : 0 < b) (hd : 0 < d)
    (et1 : t1 = a + b + d) (et2 : t2 = a ^ 2 + b ^ 2 + d ^ 2)
    (eFer2 : Fer2 = (t1 * t1 - t2) / 2) (et3 : t3 = a ^ 3 + b ^ 3 + d ^ 3)
    (eFer3 : Fer3 = (t1 * Fer2 - t2 * t1 + t3) / 3) :
    Fer3 = a * b * d := by
  subst eFer3 et3 eFer2 et2 et1
  ring

/-- For four fermions in three levels, the terms of odd and even cycle length in the recursion for Z₄ cancel: z₁Z₃ + z₃Z₁ = z₂Z₂ + z₄. -/
theorem cycle_terms_cancel_four_fermions_three_levels (a b d t1 t2 Fer2 t3 Fer3 t4 : ℝ) (ha : 0 < a) (hb : 0 < b) (hd : 0 < d)
    (et1 : t1 = a + b + d) (et2 : t2 = a ^ 2 + b ^ 2 + d ^ 2)
    (eFer2 : Fer2 = (t1 * t1 - t2) / 2) (et3 : t3 = a ^ 3 + b ^ 3 + d ^ 3)
    (eFer3 : Fer3 = (t1 * Fer2 - t2 * t1 + t3) / 3) (et4 : t4 = a ^ 4 + b ^ 4 + d ^ 4) :
    t1 * Fer3 + t3 * t1 = t2 * Fer2 + t4 := by
  subst et4 eFer3 et3 eFer2 et2 et1
  ring

end TheCanonicalRecursionForIdealBosons
